import Mathlib

/-!
# Density scaling and a model kernel for σ-functional correlation energies

A σ-functional writes the correlation energy as a frequency integral of Σh(s) over the eigenvalues s of S = −v^(1/2)χ₀v^(1/2), with v the Coulomb interaction and χ₀ the Kohn–Sham response (atomic units). The following relations are premises. A transition of energy Dl enters −χ₀ with weight d(w) = 4·Dl/(Dl²+w²) at imaginary frequency i·w. Scaling the density n(r) to g³n(gr) multiplies Dl by g². The Hartree-exchange-correlation kernel at coupling strength lam is taken as v^(1/2)F(lam,S)v^(1/2). Scaling requires F(lam,s/g) = g·F(lam/g,s), so s·F(lam,s) = K(x) with x = lam·s. The adiabatic connection then gives h′ = −K/(1+K).

The coefficients of x and x² in K are b1 and b2. The model kernel K(x) = x/(1+bb·x) has the parameter bb, and Kmod is its value at x = s.
-/

open Real

namespace DensityScalingAndAModelKernel

/-- For positive Dl, w and g, the weight of a transition with scaled energy g²·Dl at frequency w equals the unscaled weight at frequency w/g², divided by g². -/
theorem transition_weight_under_density_scaling (w g Dl : ℝ) (hw : 0 < w) (hg : 0 < g) (hDl : 0 < Dl) :
    4 * g ^ 2 * Dl / (g ^ 4 * Dl ^ 2 + w ^ 2) = 4 * Dl / (Dl ^ 2 + (w / g ^ 2) ^ 2) / g ^ 2 := by
  field_simp

/-- For K(x) = b1·x + b2·x² with positive b1 and b2, half the derivative of −K/(1+K) at x = 0 equals −b1/2. With h′ = −K/(1+K), this is h″(0)/2, the coefficient of s² in h. -/
theorem quadratic_coefficient_of_h_eq_neg_half_b1 (b1 b2 : ℝ) (hb1 : 0 < b1) (hb2 : 0 < b2) (hne : 1 + (b1 * 0 + b2 * 0 ^ 2) ≠ 0) :
    deriv (fun x ↦ (-(b1 * x + b2 * x ^ 2)) / (1 + (b1 * x + b2 * x ^ 2))) 0 / 2 = (-b1) / 2 := by
  have hder : HasDerivAt (fun x ↦ (-(b1 * x + b2 * x ^ 2)) / (1 + (b1 * x + b2 * x ^ 2))) _ 0 :=
    (((hasDerivAt_id' _).const_mul b1).fun_add (((hasDerivAt_id' _).fun_pow 2).const_mul b2)).fun_neg.fun_div ((((hasDerivAt_id' _).const_mul b1).fun_add (((hasDerivAt_id' _).fun_pow 2).const_mul b2)).const_add 1) (by positivity)
  rw [hder.deriv]
  ring

/-- The model kernel, F(lam,s) = lam/(1 + bb·lam·s), satisfies F(lam,s/g) = g·F(lam/g,s) for positive s, lam, g and bb. -/
theorem model_kernel_satisfies_scaling_condition (s lam g bb : ℝ) (hs : 0 < s) (hlam : 0 < lam) (hg : 0 < g) (hbb : 0 < bb) :
    lam / (1 + bb * lam * (s / g)) = g * (lam / g / (1 + bb * (lam / g) * s)) := by
  field_simp

/-- For positive s and bb, the function h(s) = [ln(1 + c·s) − c·s]/c² with c = 1 + bb has the derivative h′(s) = −Kmod/(1 + Kmod), where Kmod = s/(1 + bb·s). -/
theorem model_h_deriv_eq_neg_kernel_ratio (s bb Kmod : ℝ) (hs : 0 < s) (hbb : 0 < bb) (eKmod : Kmod = s / (1 + bb * s)) :
    deriv (fun s ↦ (log (1 + (1 + bb) * s) - (1 + bb) * s) / (1 + bb) ^ 2) s = (-Kmod) / (1 + Kmod) := by
  subst eKmod
  have hder : HasDerivAt (fun s ↦ (log (1 + (1 + bb) * s) - (1 + bb) * s) / (1 + bb) ^ 2) _ s :=
    (((((hasDerivAt_id' _).const_mul (1 + bb)).const_add 1).log (by positivity)).fun_sub ((hasDerivAt_id' _).const_mul (1 + bb))).div_const ((1 + bb) ^ 2)
  rw [hder.deriv]
  field_simp
  ring

/-- For positive s and bb, the model function h(s) = [ln(1 + c·s) − c·s]/c² with c = 1 + bb satisfies h′(s) + s = c·s²/(1 + c·s). -/
theorem model_h_deriv_add_s_closed_form (s bb : ℝ) (hs : 0 < s) (hbb : 0 < bb) :
    deriv (fun s ↦ (log (1 + (1 + bb) * s) - (1 + bb) * s) / (1 + bb) ^ 2) s + s = (1 + bb) * s ^ 2 / (1 + (1 + bb) * s) := by
  have hder : HasDerivAt (fun s ↦ (log (1 + (1 + bb) * s) - (1 + bb) * s) / (1 + bb) ^ 2) _ s :=
    (((((hasDerivAt_id' _).const_mul (1 + bb)).const_add 1).log (by positivity)).fun_sub ((hasDerivAt_id' _).const_mul (1 + bb))).div_const ((1 + bb) ^ 2)
  rw [hder.deriv]
  field_simp
  ring

end DensityScalingAndAModelKernel
